import Mathlib

/-!
# Swing and stability of a MoS₂ transistor with a negative-capacitance gate layer

The gate stack of a MoS₂ transistor contains a polar layer of constant negative capacitance −cf, in series with the front dielectric (co) and the semiconductor (cs, which reaches cm at the largest electron density of a gate sweep). All capacitances are per area. The layers carry equal charge and do not leak.

The channel is a thin sheet with constant density of states D, in equilibrium with the source. Its Fermi energy minus its band edge, divided by kT, is x. The capacitance to the back gate, held at fixed potential, is cb, and cd = q²D with the elementary charge q.

For the swing, the electrons are nondegenerate with constant mobility, and the drain bias is small and fixed. For stability, the gate voltage is fixed, t is time and rho is the series resistance multiplied by area.
-/

open Real

namespace SwingAndStabilityOfAMos

/-- The derivative of the gate voltage, in units of kT/q, with respect to x is 1 + C(1/co − 1/cf). Here C = cb + cd/(1 + exp(−x)) is the semiconductor capacitance. -/
theorem deriv_gate_voltage_wrt_reduced_fermi_energy (x co cf cb cd : ℝ) (hco : 0 < co) (hcf : 0 < cf) (hcb : 0 < cb) (hcd : 0 < cd) :
    deriv (fun x ↦ x + (cb * x + cd * log (1 + exp x)) * (1 / co - 1 / cf)) x = 1 + (cb + cd / (1 + exp (-x))) * (1 / co - 1 / cf) := by
  have hder : HasDerivAt (fun x ↦ x + (cb * x + cd * log (1 + exp x)) * (1 / co - 1 / cf)) _ x :=
    (hasDerivAt_id' _).fun_add ((((hasDerivAt_id' _).const_mul cb).fun_add ((((hasDerivAt_id' _).exp.const_add 1).log (by positivity)).const_mul cd)).mul_const (1 / co - 1 / cf))
  rw [hder.deriv]
  simp only [Real.exp_add, Real.exp_sub, Real.exp_neg]
  field_simp
  ring

/-- A charge deviation exp(−Kt/rho), with K = 1/co + 1/cs − 1/cf, satisfies the linearised circuit equation: rho times its time derivative equals −K times the deviation. -/
theorem exponential_solves_linearised_charge_equation (t rho co cf cs : ℝ) (ht : 0 < t) (hrho : 0 < rho) (hco : 0 < co) (hcf : 0 < cf)
    (hcs : 0 < cs) :
    rho * deriv (fun t ↦ exp ((-(1 / co + 1 / cs - 1 / cf)) * t / rho)) t = (-(1 / co + 1 / cs - 1 / cf)) * exp ((-(1 / co + 1 / cs - 1 / cf)) * t / rho) := by
  have hder : HasDerivAt (fun t ↦ exp ((-(1 / co + 1 / cs - 1 / cf)) * t / rho)) _ t :=
    (((hasDerivAt_id' _).const_mul (-(1 / co + 1 / cs - 1 / cf))).div_const rho).exp
  rw [hder.deriv]
  field_simp

/-- The swing divided by its thermal value, 1 + cs/co − cs/cf, equals cs times the stability coefficient 1/co + 1/cs − 1/cf. -/
theorem swing_ratio_eq_capacitance_mul_stability_coefficient (co cf cs : ℝ) (hco : 0 < co) (hcf : 0 < cf) (hcs : 0 < cs) :
    cs * (1 / co + 1 / cs - 1 / cf) = 1 + cs / co - cs / cf := by
  field_simp
  ring

/-- The upper limit co for cf minus the lower limit co·cs/(co + cs) equals co²/(co + cs). -/
theorem local_window_width (co cs : ℝ) (hco : 0 < co) (hcs : 0 < cs) :
    co - co * cs / (co + cs) = co ^ 2 / (co + cs) := by
  field_simp
  ring

/-- If 1/cf takes its limiting value 1/co + 1/cm for stability over the whole sweep, the swing divided by its thermal value is 1 − cs/cm, where cs is the semiconductor capacitance below threshold. -/
theorem swing_ratio_at_sweep_stability_limit (co cs cm : ℝ) (hco : 0 < co) (hcs : 0 < cs) (hcm : 0 < cm) :
    1 + cs / co - cs * (1 / co + 1 / cm) = 1 - cs / cm := by
  ring

end SwingAndStabilityOfAMos
